import Mathlib

/-!
# Closure condition and return velocity of a laser-driven electron born with nonzero velocity

In high-harmonic generation an electron leaves its orbital and returns in a linearly polarised field F cos ωt (atomic units, dipole approximation, nonrelativistic). In between it feels the laser field alone. Time is measured by the phase φ = ωt, velocity in units of F/ω and length in units of F/ω². The real variables a, b and u are the birth phase, return phase and birth velocity; b − a is the travel phase. The velocity at phase φ is u + sin a − sin φ. The displacement from a to b is G = (u + sin a)(b − a) + cos b − cos a, and the trajectory closes when G = 0. The return velocity is Wv = u + sin a − sin b. Cv denotes Wv cos a + ((b − a) cos a − u) cos b, which vanishes at the cutoff, where short and long trajectories merge.
-/

open Real

namespace ClosureConditionAndReturnVelocityOf

/-- At fixed birth and return phases, the derivative of the displacement G with respect to the birth velocity u is the travel phase b − a. -/
theorem displacement_deriv_birth_velocity (a b u : ℝ) :
    deriv (fun u ↦ (u + sin a) * (b - a) + cos b - cos a) u = b - a := by
  have hder : HasDerivAt (fun u ↦ (u + sin a) * (b - a) + cos b - cos a) _ u :=
    ((((hasDerivAt_id' _).add_const (sin a)).mul_const (b - a)).add_const (cos b)).sub_const (cos a)
  rw [hder.deriv]
  ring

/-- At fixed birth velocity and return phase, the derivative of the displacement G with respect to the birth phase a is (b − a) cos a − u. -/
theorem displacement_deriv_birth_phase (a b u : ℝ) :
    deriv (fun a ↦ (u + sin a) * (b - a) + cos b - cos a) a = (b - a) * cos a - u := by
  have hder : HasDerivAt (fun a ↦ (u + sin a) * (b - a) + cos b - cos a) _ a :=
    ((((hasDerivAt_id' _).sin.const_add u).fun_mul ((hasDerivAt_id' _).const_sub b)).add_const (cos b)).fun_sub (hasDerivAt_id' _).cos
  rw [hder.deriv]
  ring

/-- At fixed birth velocity and birth phase, the derivative of the displacement G with respect to the return phase b is the return velocity Wv. -/
theorem displacement_deriv_return_phase (a b u Wv : ℝ) (eWv : Wv = u + sin a - sin b) :
    deriv (fun b ↦ (u + sin a) * (b - a) + cos b - cos a) b = Wv := by
  subst eWv
  have hder : HasDerivAt (fun b ↦ (u + sin a) * (b - a) + cos b - cos a) _ b :=
    ((((hasDerivAt_id' _).sub_const a).const_mul (u + sin a)).fun_add (hasDerivAt_id' _).cos).sub_const (cos a)
  rw [hder.deriv]
  ring

/-- At fixed birth velocity, the Jacobian determinant (∂Wv/∂a)(∂G/∂b) − (∂Wv/∂b)(∂G/∂a) of return velocity and displacement with respect to the two phases equals Cv = Wv cos a + ((b − a) cos a − u) cos b. -/
theorem jacobian_of_return_velocity_and_displacement (a b u Wv Cv : ℝ) (eWv : Wv = u + sin a - sin b)
    (eCv : Cv = Wv * cos a + ((b - a) * cos a - u) * cos b) :
    deriv (fun a ↦ u + sin a - sin b) a * deriv (fun b ↦ (u + sin a) * (b - a) + cos b - cos a) b - deriv (fun b ↦ u + sin a - sin b) b * deriv (fun a ↦ (u + sin a) * (b - a) + cos b - cos a) a = Cv := by
  subst eCv eWv
  have hder1 : HasDerivAt (fun a ↦ u + sin a - sin b) _ a :=
    ((hasDerivAt_id' _).sin.const_add u).sub_const (sin b)
  have hder2 : HasDerivAt (fun b ↦ (u + sin a) * (b - a) + cos b - cos a) _ b :=
    ((((hasDerivAt_id' _).sub_const a).const_mul (u + sin a)).fun_add (hasDerivAt_id' _).cos).sub_const (cos a)
  have hder3 : HasDerivAt (fun b ↦ u + sin a - sin b) _ b :=
    (hasDerivAt_id' _).sin.const_sub (u + sin a)
  have hder4 : HasDerivAt (fun a ↦ (u + sin a) * (b - a) + cos b - cos a) _ a :=
    ((((hasDerivAt_id' _).sin.const_add u).fun_mul ((hasDerivAt_id' _).const_sub b)).add_const (cos b)).fun_sub (hasDerivAt_id' _).cos
  rw [hder1.deriv, hder2.deriv, hder3.deriv, hder4.deriv]
  ring

/-- Where ∂G/∂a = (b − a) cos a − u is nonzero, ∂Wv/∂u − (∂Wv/∂a)(∂G/∂u)/(∂G/∂a) equals −u/((b − a) cos a − u). This combination is the rate of change of the return velocity with the birth velocity when b is fixed and a adjusts to keep the displacement G constant. -/
theorem return_velocity_slope_at_fixed_return_phase_and_displacement (a b u : ℝ) (hne : deriv (fun a ↦ (u + sin a) * (b - a) + cos b - cos a) a ≠ 0)
    (hne1 : (b - a) * cos a - u ≠ 0) :
    deriv (fun u ↦ u + sin a - sin b) u - deriv (fun a ↦ u + sin a - sin b) a * deriv (fun u ↦ (u + sin a) * (b - a) + cos b - cos a) u / deriv (fun a ↦ (u + sin a) * (b - a) + cos b - cos a) a = (-u) / ((b - a) * cos a - u) := by
  have hder1 : HasDerivAt (fun u ↦ u + sin a - sin b) _ u :=
    ((hasDerivAt_id' _).add_const (sin a)).sub_const (sin b)
  have hder2 : HasDerivAt (fun a ↦ u + sin a - sin b) _ a :=
    ((hasDerivAt_id' _).sin.const_add u).sub_const (sin b)
  have hder3 : HasDerivAt (fun u ↦ (u + sin a) * (b - a) + cos b - cos a) _ u :=
    ((((hasDerivAt_id' _).add_const (sin a)).mul_const (b - a)).add_const (cos b)).sub_const (cos a)
  have hder4 : HasDerivAt (fun a ↦ (u + sin a) * (b - a) + cos b - cos a) _ a :=
    ((((hasDerivAt_id' _).sin.const_add u).fun_mul ((hasDerivAt_id' _).const_sub b)).add_const (cos b)).fun_sub (hasDerivAt_id' _).cos
  rw [hder1.deriv, hder2.deriv, hder3.deriv, hder4.deriv]
  grind

end ClosureConditionAndReturnVelocityOf
